import Mathlib

/-!
# Photocurrent multiplication at an n-type silicon photoanode

An illuminated n-type silicon photoanode dissolves in fluoride solution in four irreversible one-electron steps, in steady state. Step 1 captures a hole; each of steps 2, 3 and 4 either captures a hole or injects an electron. All holes come from light, none recombine, and every injected electron reaches the back contact.

Here p is the surface hole density, h2 the hole-capture coefficient of step 2 and k2 its electron injection rate, both independent of p. Step 2 consumes a hole in the fraction f₂ = h2·p/(k2 + h2·p) of cases; f₃ and f₄ are analogous. The multiplication, the number of elementary charges through the circuit per photogenerated hole, is 4/(1 + f₂ + f₃ + f₄). With common constants h and k, each fraction is x/(1 + x), where x = hp/k is the reduced hole density. Mx denotes the multiplication's closed form at x.
-/

open Real

namespace PhotocurrentMultiplicationAtAnNType

/-- For positive p, h2 and k2, the derivative of the hole-capture fraction h2·p/(k2 + h2·p) of step 2 with respect to the surface hole density p is h2·k2/(k2 + h2·p)². -/
theorem deriv_hole_capture_fraction_wrt_hole_density (p h2 k2 : ℝ) (hp : 0 < p) (hh2 : 0 < h2) (hk2 : 0 < k2) :
    deriv (fun p ↦ h2 * p / (k2 + h2 * p)) p = h2 * k2 / (k2 + h2 * p) ^ 2 := by
  have hder : HasDerivAt (fun p ↦ h2 * p / (k2 + h2 * p)) _ p :=
    ((hasDerivAt_id' _).const_mul h2).fun_div (((hasDerivAt_id' _).const_mul h2).const_add k2) (by positivity)
  rw [hder.deriv]
  ring

/-- For a reduced hole density x > 0, the multiplication 4/(1 + 3x/(1 + x)), in which steps 2, 3 and 4 each have the hole-capture fraction x/(1 + x), equals Mx = 4(1 + x)/(1 + 4x). -/
theorem multiplication_closed_form_for_equal_constants (x Mx : ℝ) (hx : 0 < x) (eMx : Mx = 4 * (1 + x) / (1 + 4 * x)) :
    4 / (1 + 3 * x / (1 + x)) = Mx := by
  subst eMx
  field_simp
  ring

end PhotocurrentMultiplicationAtAnNType
